import Mathlib

/-!
# Boundary values of an even potential mode in an oxide-lined mesa

A long, fully depleted semiconductor mesa of full width ms occupies |x| < ms/2. Both walls are lined with oxide of thickness ts, backed by grounded metal at |x| = ms/2 + ts. Both materials are uniform isotropic dielectrics. A small bias step leaves bulk and interface charge unchanged, so the potential change obeys Laplace's equation in each material.

Let y be the distance from the trench bottom towards the Schottky contact, and ks the decay constant along y (the inverse screening length). For x ≥ 0, an even mode of unit amplitude is taken as exp(−ks·y)·cos(ks·x) in the semiconductor and exp(−ks·y)·cos(ks·ms/2)·sin(ks·(ms/2 + ts − x))/sin(ks·ts) in the oxide. The quantities y, ks, ms and ts are positive, and sin(ks·ts) ≠ 0.
-/

open Real

namespace BoundaryValuesOfAnEvenPotential

/-- At the mesa wall, x = ms/2, the oxide expression for the potential mode equals the semiconductor expression. -/
theorem mode_continuous_at_mesa_wall (y ks ms ts : ℝ) (hy : 0 < y) (hks : 0 < ks) (hms : 0 < ms) (hts : 0 < ts)
    (hne : sin (ks * ts) ≠ 0) :
    exp ((-ks) * y) * cos (ks * ms / 2) * sin (ks * (ms / 2 + ts - ms / 2)) / sin (ks * ts) = exp ((-ks) * y) * cos (ks * (ms / 2)) := by
  field_simp
  ring

/-- At the grounded metal, x = ms/2 + ts, the oxide expression for the potential mode is zero. -/
theorem mode_vanishes_on_grounded_metal (y ks ms ts : ℝ) (hy : 0 < y) (hks : 0 < ks) (hms : 0 < ms) (hts : 0 < ts)
    (hne : sin (ks * ts) ≠ 0) :
    exp ((-ks) * y) * cos (ks * ms / 2) * sin (ks * (ms / 2 + ts - (ms / 2 + ts))) / sin (ks * ts) = 0 := by
  norm_num

end BoundaryValuesOfAnEvenPotential
